import Mathlib

/-!
# Pressure-dependent activation volume in solid-phase epitaxial regrowth

An amorphous layer regrows epitaxially at temperature xT under hydrostatic pressure xP (positive in compression). The interface velocity is proportional to exp(−H/(xk·xT)), with Boltzmann's constant xk and activation enthalpy H = xE + xV·xP − xC·xP²/2. Here xE and xV are the zero-pressure activation energy and activation volume, and the compliance xC is minus the activation volume's pressure derivative; all three are temperature independent.

In an elastic model, the rearranging atoms fill a small sphere of volume xW in an isotropic solid with bulk modulus xB and shear modulus μ. Activation multiplies the sphere's bulk modulus by 1−xf, giving the compliance (xW/xB)·xf/(1−xg·xf), where xg = 3xB/(3xB+4μ).

If a constant activation volume is fitted to the velocities at pressures 0 and xP, then at intermediate pressure xp the logarithmic deviation ln(velocity/fitted velocity) is xC·xp·(xp−xP)/(2·xk·xT).
-/

open Real

namespace PressureDependentActivationVolumeInSolid

/-- For a constant activation volume and nonzero H = xE + xV·xP, minus the ratio of the pressure derivative to the temperature derivative of the exponent −H/(xk·xT) equals xT·xV/H. This ratio, with its minus sign, is the slope dT/dP of a line of constant velocity. -/
theorem constant_velocity_slope_for_constant_activation_volume (xP xT xE xk xV : ℝ) (hxP : 0 < xP) (hxT : 0 < xT) (hxE : 0 < xE) (hxk : 0 < xk)
    (hne : deriv (fun xT ↦ (-(xE + xV * xP)) / (xk * xT)) xT ≠ 0) (hne1 : xE + xV * xP ≠ 0) :
    (-deriv (fun xP ↦ (-(xE + xV * xP)) / (xk * xT)) xP) / deriv (fun xT ↦ (-(xE + xV * xP)) / (xk * xT)) xT = xT * xV / (xE + xV * xP) := by
  have hder1 : HasDerivAt (fun xP ↦ (-(xE + xV * xP)) / (xk * xT)) _ xP :=
    (((hasDerivAt_id' _).const_mul xV).const_add xE).fun_neg.div_const (xk * xT)
  have hder2 : HasDerivAt (fun xT ↦ (-(xE + xV * xP)) / (xk * xT)) _ xT :=
    (hasDerivAt_const _ (-(xE + xV * xP))).fun_div ((hasDerivAt_id' _).const_mul xk) (by positivity)
  rw [hder1.deriv, hder2.deriv]
  grind

/-- For positive compliance xC and nonzero H = xE + xV·xP − xC·xP²/2, the slope dT/dP at constant velocity, written as minus the ratio of the pressure derivative to the temperature derivative of −H/(xk·xT), equals xT·(xV − xC·xP)/H. -/
theorem constant_velocity_slope_for_linear_activation_volume (xP xT xE xk xC xV : ℝ) (hxP : 0 < xP) (hxT : 0 < xT) (hxE : 0 < xE) (hxk : 0 < xk)
    (hxC : 0 < xC)
    (hne : deriv (fun xT ↦ (-(xE + xV * xP - xC * xP ^ 2 / 2)) / (xk * xT)) xT ≠ 0)
    (hne1 : xE + xV * xP - xC * xP ^ 2 / 2 ≠ 0) :
    (-deriv (fun xP ↦ (-(xE + xV * xP - xC * xP ^ 2 / 2)) / (xk * xT)) xP) / deriv (fun xT ↦ (-(xE + xV * xP - xC * xP ^ 2 / 2)) / (xk * xT)) xT = xT * (xV - xC * xP) / (xE + xV * xP - xC * xP ^ 2 / 2) := by
  have hder1 : HasDerivAt (fun xP ↦ (-(xE + xV * xP - xC * xP ^ 2 / 2)) / (xk * xT)) _ xP :=
    ((((hasDerivAt_id' _).const_mul xV).const_add xE).fun_sub ((((hasDerivAt_id' _).fun_pow 2).const_mul xC).div_const 2)).fun_neg.div_const (xk * xT)
  have hder2 : HasDerivAt (fun xT ↦ (-(xE + xV * xP - xC * xP ^ 2 / 2)) / (xk * xT)) _ xT :=
    (hasDerivAt_const _ (-(xE + xV * xP - xC * xP ^ 2 / 2))).fun_div ((hasDerivAt_id' _).const_mul xk) (by positivity)
  rw [hder1.deriv, hder2.deriv]
  field_simp
  ring

/-- For positive softening xf with 1 − xg·xf ≠ 0, the derivative of the elastic model's compliance with respect to xf is xW/(xB·(1 − xg·xf)²). -/
theorem derivative_of_compliance_with_respect_to_softening (xB xW xf xg : ℝ) (hxB : 0 < xB) (hxW : 0 < xW) (hxf : 0 < xf) (hxg : 0 < xg)
    (hne : 1 - xg * xf ≠ 0) (hne1 : xB * (1 - xg * xf) ^ 2 ≠ 0) :
    deriv (fun xf ↦ xW / xB * xf / (1 - xg * xf)) xf = xW / (xB * (1 - xg * xf) ^ 2) := by
  have hder : HasDerivAt (fun xf ↦ xW / xB * xf / (1 - xg * xf)) _ xf :=
    ((hasDerivAt_id' _).const_mul (xW / xB)).fun_div (((hasDerivAt_id' _).const_mul xg).const_sub 1) hne
  rw [hder.deriv]
  field_simp
  ring

/-- For positive compliance, the logarithmic deviation of the velocity from the constant-volume fit has zero derivative with respect to the intermediate pressure xp at xp = xP/2. -/
theorem deviation_from_constant_volume_fit_stationary_at_midpoint (xP xT xk xC : ℝ) (hxP : 0 < xP) (hxT : 0 < xT) (hxk : 0 < xk) (hxC : 0 < xC) :
    deriv (fun xp ↦ xC * xp * (xp - xP) / (2 * xk * xT)) (xP / 2) = 0 := by
  have hder : HasDerivAt (fun xp ↦ xC * xp * (xp - xP) / (2 * xk * xT)) _ (xP / 2) :=
    (((hasDerivAt_id' _).const_mul xC).fun_mul ((hasDerivAt_id' _).sub_const xP)).div_const (2 * xk * xT)
  rw [hder.deriv]
  ring

/-- For positive compliance, the logarithmic deviation of the velocity from the constant-volume fit at the pressure xP/2 equals −xC·xP²/(8·xk·xT). -/
theorem deviation_from_constant_volume_fit_at_midpoint (xP xT xk xC : ℝ) (hxP : 0 < xP) (hxT : 0 < xT) (hxk : 0 < xk) (hxC : 0 < xC) :
    xC * (xP / 2) * (xP / 2 - xP) / (2 * xk * xT) = (-xC) * xP ^ 2 / (8 * xk * xT) := by
  ring

end PressureDependentActivationVolumeInSolid
